import Mathlib

/-!
# Speed bound for cyclic via etching with protected sidewalls

A deep via is etched into silicon by alternating deposition and etch steps. Deposition coats floor and wall with polymer at the rate g (thickness per time). Etching removes polymer at the rate vf on the floor and vw on the wall, and a bare floor advances into the silicon at the rate rb. All rates are positive constants, independent of depth. No silicon is removed from the floor during deposition or under polymer, and switching takes no time. The floor is bare at the start.

For vw < vf and an initially bare wall, U = rb·g·(1 − vw/vf)/(g + vw) is the largest mean speed of the floor at which the coated wall stays protected by polymer. w0 is the polymer thickness on a wall that is already coated at the start, and tt is the time elapsed until a moment when the floor is bare.
-/

open Real

namespace SpeedBoundForCyclicViaEtching

/-- With the total etch time at the wall's limit (g·tt + w0)/(g + vw), the etched depth at time tt equals U·tt plus a term that is proportional to w0 and independent of time. -/
theorem max_depth_with_initial_wall_polymer (g vw vf rb w0 tt U : ℝ) (hg : 0 < g) (hvw : 0 < vw) (hvf : 0 < vf) (hrb : 0 < rb)
    (hw0 : 0 < w0) (htt : 0 < tt) (eU : U = rb * g * (1 - vw / vf) / (g + vw)) :
    rb * ((1 + g / vf) * (g * tt + w0) / (g + vw) - g * tt / vf) = U * tt + rb * w0 * (1 + g / vf) / (g + vw) := by
  subst eU
  field_simp
  ring

/-- The speed U equals rb times one minus the ratio of two deposition shares of the cycle: vw/(g + vw), at which wall polymer gain and loss balance, and vf/(g + vf), at which the etch step just suffices to clear the floor. -/
theorem speed_bound_from_deposition_shares (g vw vf rb U : ℝ) (hg : 0 < g) (hvw : 0 < vw) (hvf : 0 < vf) (hrb : 0 < rb)
    (eU : U = rb * g * (1 - vw / vf) / (g + vw)) :
    rb * (1 - vw / (g + vw) / (vf / (g + vf))) = U := by
  subst eU
  field_simp
  ring

/-- The speed U equals rb times the ratio of 1/vw − 1/vf to 1/vw + 1/g. -/
theorem speed_bound_from_reciprocal_rates (g vw vf rb U : ℝ) (hg : 0 < g) (hvw : 0 < vw) (hvf : 0 < vf) (hrb : 0 < rb)
    (eU : U = rb * g * (1 - vw / vf) / (g + vw)) :
    rb * (1 / vw - 1 / vf) / (1 / vw + 1 / g) = U := by
  subst eU
  field_simp

/-- The derivative of the speed bound with respect to the polymer growth rate g is rb·vw·(1 − vw/vf)/(g + vw)². -/
theorem deriv_speed_bound_wrt_growth_rate (g vw vf rb : ℝ) (hg : 0 < g) (hvw : 0 < vw) (hvf : 0 < vf) (hrb : 0 < rb) :
    deriv (fun g ↦ rb * g * (1 - vw / vf) / (g + vw)) g = rb * vw * (1 - vw / vf) / (g + vw) ^ 2 := by
  have hder : HasDerivAt (fun g ↦ rb * g * (1 - vw / vf) / (g + vw)) _ g :=
    (((hasDerivAt_id' _).const_mul rb).mul_const (1 - vw / vf)).fun_div ((hasDerivAt_id' _).add_const vw) (by positivity)
  rw [hder.deriv]
  ring

/-- The derivative of the speed bound with respect to the floor polymer removal rate vf is rb·g·vw/(vf²·(g + vw)). -/
theorem deriv_speed_bound_wrt_floor_removal_rate (g vw vf rb : ℝ) (hg : 0 < g) (hvw : 0 < vw) (hvf : 0 < vf) (hrb : 0 < rb) :
    deriv (fun vf ↦ rb * g * (1 - vw / vf) / (g + vw)) vf = rb * g * vw / (vf ^ 2 * (g + vw)) := by
  have hder : HasDerivAt (fun vf ↦ rb * g * (1 - vw / vf) / (g + vw)) _ vf :=
    ((((hasDerivAt_const _ vw).fun_div (hasDerivAt_id' _) (by positivity)).const_sub 1).const_mul (rb * g)).div_const (g + vw)
  rw [hder.deriv]
  field_simp
  ring

/-- The derivative of the speed bound with respect to the wall polymer removal rate vw is −rb·g·(1 + g/vf)/(g + vw)². -/
theorem deriv_speed_bound_wrt_wall_removal_rate (g vw vf rb : ℝ) (hg : 0 < g) (hvw : 0 < vw) (hvf : 0 < vf) (hrb : 0 < rb) :
    deriv (fun vw ↦ rb * g * (1 - vw / vf) / (g + vw)) vw = (-rb) * g * (1 + g / vf) / (g + vw) ^ 2 := by
  have hder : HasDerivAt (fun vw ↦ rb * g * (1 - vw / vf) / (g + vw)) _ vw :=
    ((((hasDerivAt_id' _).div_const vf).const_sub 1).const_mul (rb * g)).fun_div ((hasDerivAt_id' _).const_add g) (by positivity)
  rw [hder.deriv]
  ring

end SpeedBoundForCyclicViaEtching
